import Mathlib

/-!
# Source follower charging a capacitive column after a rising gate step

An n-channel source follower drives a capacitive column loaded by a constant-current sink. The column is at rest until the gate voltage steps up at t = 0 and then stays constant. The transistor is in saturation, with a drain current proportional to the square of the overdrive u (gate voltage minus column voltage minus a constant threshold). No capacitance couples the gate to the column.

Cs is the column capacitance to ground, Is the sink current, uF the overdrive at which the drain current equals Is, and dl the height of the gate step. x is the excess of the overdrive over uF, which is also the column voltage still missing from its final value. The characteristic time is Cs·uF/Is, called tauS in the second theorem. The closed form for the overdrive is u(t) = uF·(uF + dl + uF·T)/(uF + (uF + dl)·T) with T = tanh(t/(Cs·uF/Is)).
-/

open Real

namespace SourceFollowerChargingACapacitiveColumn

/-- At t = 0 the closed form for the overdrive gives uF + dl, the resting overdrive plus the full gate step. -/
theorem closed_form_overdrive_at_time_zero (uF dl Cs Is : ℝ) (huF : 0 < uF) (hdl : 0 < dl) (hCs : 0 < Cs) (hIs : 0 < Is)
    (hne : uF + (uF + dl) * tanh (0 / (Cs * uF / Is)) ≠ 0) :
    uF * (uF + dl + uF * tanh (0 / (Cs * uF / Is))) / (uF + (uF + dl) * tanh (0 / (Cs * uF / Is))) = uF + dl := by
  simp only [Real.sinh_eq, Real.cosh_eq, Real.tanh_eq_sinh_div_cosh]
  field_simp
  ring

/-- At the overdrive uF + x, the rate of change Is·(1 − u²/uF²)/Cs of the overdrive equals −2x/tauS, the rate linear in the remaining error x, times the factor 1 + x/(2·uF). -/
theorem overdrive_rate_in_terms_of_remaining_error (uF Cs Is x tauS : ℝ) (huF : 0 < uF) (hCs : 0 < Cs) (hIs : 0 < Is) (hx : 0 < x)
    (etauS : tauS = Cs * uF / Is) :
    Is * (1 - (uF + x) ^ 2 / uF ^ 2) / Cs = (-2) * x / tauS * (1 + x / (2 * uF)) := by
  subst etauS
  field_simp
  ring

end SourceFollowerChargingACapacitiveColumn
